import Mathlib

/-!
# Blending two solvents for a polymer in Hansen space

Liquids A and B form a homogeneous blend with volume fraction f of B; volumes add. In one Hansen channel, x and y are the parameters of A and B. Cohesive energy density is the squared parameter, volume elements pair at random, and unlike pairs take the geometric mean. Each blend parameter is then the volume-weighted mean.

The Hansen parameters of A, B and the polymer are a1, b1, p1 (dispersion), a2, b2, p2 (polar) and a3, b3, p3 (hydrogen bonding). Squared Hansen distances weight the squared dispersion difference by 4: Ls is that between A and B, Qs between blend and polymer, asq between A and polymer, bsq between B and polymer. Ss is the scalar product of the vectors from A to the polymer and from A to B, with dispersion coordinates doubled. Ss / Ls is the fraction of B at the foot of the perpendicular from the polymer to the line AB.
-/

open Real

namespace BlendingTwoSolventsForAPolymer

/-- In one Hansen channel, the cohesive energy density summed over AA, AB and BB pairs equals the square of the volume-weighted mean of the two parameters. -/
theorem blend_cohesive_energy_density_eq_sq_weighted_mean (x y f : ℝ) (hx : 0 < x) (hy : 0 < y) :
    (1 - f) ^ 2 * x ^ 2 + 2 * f * (1 - f) * x * y + f ^ 2 * y ^ 2 = ((1 - f) * x + f * y) ^ 2 := by
  ring

/-- The squared distance between blend and polymer is a term independent of f plus Ls times the squared deviation of f from Ss / Ls. -/
theorem blend_polymer_sq_distance_completed_square (f a1 a2 a3 b1 b2 b3 p1 p2 p3 Ls Qs Ss asq : ℝ) (hne : Ls ≠ 0)
    (eLs : Ls = 4 * (b1 - a1) ^ 2 + (b2 - a2) ^ 2 + (b3 - a3) ^ 2)
    (eQs : Qs = 4 * ((1 - f) * a1 + f * b1 - p1) ^ 2 + ((1 - f) * a2 + f * b2 - p2) ^ 2 + ((1 - f) * a3 + f * b3 - p3) ^ 2)
    (eSs : Ss = 4 * (p1 - a1) * (b1 - a1) + (p2 - a2) * (b2 - a2) + (p3 - a3) * (b3 - a3))
    (easq : asq = 4 * (p1 - a1) ^ 2 + (p2 - a2) ^ 2 + (p3 - a3) ^ 2) :
    Qs = asq - Ss ^ 2 / Ls + Ls * (f - Ss / Ls) ^ 2 := by
  subst easq eSs eQs eLs
  field_simp
  ring

/-- The squared distance between blend and polymer equals the volume-weighted mean of the squared distances of the two pure liquids from the polymer, minus f (1 − f) times the squared distance between the liquids. -/
theorem blend_polymer_sq_distance_from_pure_liquid_distances (f a1 a2 a3 b1 b2 b3 p1 p2 p3 Ls Qs asq bsq : ℝ)
    (eLs : Ls = 4 * (b1 - a1) ^ 2 + (b2 - a2) ^ 2 + (b3 - a3) ^ 2)
    (eQs : Qs = 4 * ((1 - f) * a1 + f * b1 - p1) ^ 2 + ((1 - f) * a2 + f * b2 - p2) ^ 2 + ((1 - f) * a3 + f * b3 - p3) ^ 2)
    (easq : asq = 4 * (p1 - a1) ^ 2 + (p2 - a2) ^ 2 + (p3 - a3) ^ 2)
    (ebsq : bsq = 4 * (p1 - b1) ^ 2 + (p2 - b2) ^ 2 + (p3 - b3) ^ 2) :
    Qs = (1 - f) * asq + f * bsq - f * (1 - f) * Ls := by
  subst ebsq easq eQs eLs
  ring

/-- For liquids at different points in Hansen space, the fraction of B at the foot of the perpendicular is one half plus the difference asq − bsq divided by twice Ls. -/
theorem perpendicular_foot_fraction_from_three_distances (a1 a2 a3 b1 b2 b3 p1 p2 p3 Ls Ss asq bsq : ℝ) (hne : Ls ≠ 0) (hne1 : 2 * Ls ≠ 0)
    (eLs : Ls = 4 * (b1 - a1) ^ 2 + (b2 - a2) ^ 2 + (b3 - a3) ^ 2)
    (eSs : Ss = 4 * (p1 - a1) * (b1 - a1) + (p2 - a2) * (b2 - a2) + (p3 - a3) * (b3 - a3))
    (easq : asq = 4 * (p1 - a1) ^ 2 + (p2 - a2) ^ 2 + (p3 - a3) ^ 2)
    (ebsq : bsq = 4 * (p1 - b1) ^ 2 + (p2 - b2) ^ 2 + (p3 - b3) ^ 2) :
    Ss / Ls = 1 / 2 + (asq - bsq) / (2 * Ls) := by
  subst ebsq easq eSs eLs
  field_simp
  ring

/-- The derivative of the fraction of B at the foot of the perpendicular with respect to the polymer's dispersion parameter is four times the dispersion difference b1 − a1 divided by Ls. -/
theorem deriv_foot_fraction_wrt_polymer_dispersion (a1 a2 a3 b1 b2 b3 p1 p2 p3 Ls : ℝ)
    (hne : 4 * (b1 - a1) ^ 2 + (b2 - a2) ^ 2 + (b3 - a3) ^ 2 ≠ 0) (hne1 : Ls ≠ 0)
    (eLs : Ls = 4 * (b1 - a1) ^ 2 + (b2 - a2) ^ 2 + (b3 - a3) ^ 2) :
    deriv (fun p1 ↦ (4 * (p1 - a1) * (b1 - a1) + (p2 - a2) * (b2 - a2) + (p3 - a3) * (b3 - a3)) / (4 * (b1 - a1) ^ 2 + (b2 - a2) ^ 2 + (b3 - a3) ^ 2)) p1 = 4 * (b1 - a1) / Ls := by
  subst eLs
  have hder : HasDerivAt (fun p1 ↦ (4 * (p1 - a1) * (b1 - a1) + (p2 - a2) * (b2 - a2) + (p3 - a3) * (b3 - a3)) / (4 * (b1 - a1) ^ 2 + (b2 - a2) ^ 2 + (b3 - a3) ^ 2)) _ p1 :=
    ((((((hasDerivAt_id' _).sub_const a1).const_mul 4).mul_const (b1 - a1)).add_const ((p2 - a2) * (b2 - a2))).add_const ((p3 - a3) * (b3 - a3))).div_const (4 * (b1 - a1) ^ 2 + (b2 - a2) ^ 2 + (b3 - a3) ^ 2)
  rw [hder.deriv]
  ring

/-- The derivative of the fraction of B at the foot of the perpendicular with respect to the polymer's polar parameter is the polar difference b2 − a2 divided by Ls. -/
theorem deriv_foot_fraction_wrt_polymer_polar (a1 a2 a3 b1 b2 b3 p1 p2 p3 Ls : ℝ)
    (hne : 4 * (b1 - a1) ^ 2 + (b2 - a2) ^ 2 + (b3 - a3) ^ 2 ≠ 0) (hne1 : Ls ≠ 0)
    (eLs : Ls = 4 * (b1 - a1) ^ 2 + (b2 - a2) ^ 2 + (b3 - a3) ^ 2) :
    deriv (fun p2 ↦ (4 * (p1 - a1) * (b1 - a1) + (p2 - a2) * (b2 - a2) + (p3 - a3) * (b3 - a3)) / (4 * (b1 - a1) ^ 2 + (b2 - a2) ^ 2 + (b3 - a3) ^ 2)) p2 = (b2 - a2) / Ls := by
  subst eLs
  have hder : HasDerivAt (fun p2 ↦ (4 * (p1 - a1) * (b1 - a1) + (p2 - a2) * (b2 - a2) + (p3 - a3) * (b3 - a3)) / (4 * (b1 - a1) ^ 2 + (b2 - a2) ^ 2 + (b3 - a3) ^ 2)) _ p2 :=
    (((((hasDerivAt_id' _).sub_const a2).mul_const (b2 - a2)).const_add (4 * (p1 - a1) * (b1 - a1))).add_const ((p3 - a3) * (b3 - a3))).div_const (4 * (b1 - a1) ^ 2 + (b2 - a2) ^ 2 + (b3 - a3) ^ 2)
  rw [hder.deriv]
  ring

end BlendingTwoSolventsForAPolymer
